import Mathlib

/-!
# Polarisation of the restricted determinant for a donor pair in an axial field

Two donors A and B, a distance R apart, bind two electrons in a singlet, with one 1s orbital per donor (effective atomic units). The restricted determinant puts both electrons in one spatial orbital, with 1 + x electrons on A and 1 − x on B. An axial field lowers site A relative to B by dl. For widely separated donors, overlap is neglected, dc = U − 1/R (U the on-site repulsion) is the zero-field cost of double occupancy, and the determinant's energy is dc(1 + x²)/2 − dl·x up to a constant.

With overlap retained, g and u are the normalised even and odd orbitals, and (g ± u)/√2 are orthonormal site orbitals on A and B. The determinant built from g cos b + u sin b, with mixing angle b, has coefficients n0, n1, n2 on gg, (gu + ug)/√2, uu.
-/

open Real

namespace PolarisationOfTheRestrictedDeterminantFor

/-- For two independent electrons, each on A with probability (1 + x)/2 and on B with probability (1 − x)/2, the probabilities of both on A and both on B add up to the ionic weight (1 + x²)/2. -/
theorem determinant_ionic_weight (x : ℝ) :
    ((1 + x) / 2) ^ 2 + ((1 - x) / 2) ^ 2 = (1 + x ^ 2) / 2 := by
  ring

/-- For positive dl and dc, the determinant's energy dc(1 + x²)/2 − dl·x has zero derivative with respect to the charge transfer x at x = dl/dc. -/
theorem determinant_energy_stationary_at_bias_ratio (dl dc : ℝ) (hdl : 0 < dl) (hdc : 0 < dc) :
    deriv (fun x ↦ dc * (1 + x ^ 2) / 2 - dl * x) (dl / dc) = 0 := by
  have hder : HasDerivAt (fun x ↦ dc * (1 + x ^ 2) / 2 - dl * x) _ (dl / dc) :=
    (((((hasDerivAt_id' _).fun_pow 2).const_add 1).const_mul dc).div_const 2).fun_sub ((hasDerivAt_id' _).const_mul dl)
  rw [hder.deriv]
  grind

/-- For the determinant with n0 = cos²b, n1 = √2 sin b cos b and n2 = sin²b, where b > 0, the amplitudes for both electrons on A and both on B are (n0 + n2)/2 ± n1/√2. The difference of their squares, which is the charge transferred to A, equals √2·n1·(n0 + n2). -/
theorem determinant_charge_transfer_from_coefficients (b n0 n1 n2 : ℝ) (hb : 0 < b) (en0 : n0 = (cos b) ^ 2) (en1 : n1 = √2 * sin b * cos b)
    (en2 : n2 = (sin b) ^ 2) :
    ((n0 + n2) / 2 + n1 / √2) ^ 2 - ((n0 + n2) / 2 - n1 / √2) ^ 2 = √2 * n1 * (n0 + n2) := by
  subst en2 en1 en0
  field_simp
  rw [Real.sq_sqrt (by positivity)]
  ring

end PolarisationOfTheRestrictedDeterminantFor
